import Mathlib

/-!
# Permutation symmetries of the product function for H₂ + H₂

Two H₂ molecules are described by the product function Φ₀ = a(1)a(2)b(3)b(4). The real, normalised orbitals a and b belong to one molecule each, and s = ⟨a|b⟩ > 0 is their overlap, with s < 1 in the model. Φ₀ has components of the spatial permutation symmetries [4] (fully symmetric), [3,1] and [2,2] (the singlet). Their weights in Φ₀ are taken as (1 + 4s² + s⁴)/6, (1 − s⁴)/2 and (1 − s²)²/3.

For the spin-free Hamiltonian Ĥ, k0 = ⟨Φ₀|Ĥ|Φ₀⟩ is the mean energy of Φ₀. k1 and k2 are the matrix elements of Ĥ between Φ₀ and a(1)a(3)b(2)b(4), and between Φ₀ and a(3)a(4)b(1)b(2). EP and EF are the mean energies of the normalised [2,2] and [4] components; their expressions in k0, k1, k2 and s are premises.
-/

open Real

namespace PermutationSymmetriesOfTheProductFunction

/-- The weights of the symmetries [4], [3,1] and [2,2] in the product function add up to 1. -/
theorem symmetry_weights_sum_to_one (s : ℝ) (hs : 0 < s) :
    (1 + 4 * s ^ 2 + s ^ 4) / 6 + (1 - s ^ 4) / 2 + (1 - s ^ 2) ^ 2 / 3 = 1 := by
  ring

/-- The mean energy of the singlet component [2,2] minus that of the product function equals (−2y₁ + y₂)/(1 − s²)², where y₁ = k1 − s²k0 and y₂ = k2 − s⁴k0. -/
theorem singlet_energy_shift (s k0 k1 k2 EP : ℝ) (hs : 0 < s) (hne : (1 - s ^ 2) ^ 2 ≠ 0)
    (eEP : EP = (k0 - 2 * k1 + k2) / (1 - s ^ 2) ^ 2) :
    EP - k0 = ((-2) * (k1 - s ^ 2 * k0) + (k2 - s ^ 4 * k0)) / (1 - s ^ 2) ^ 2 := by
  subst eEP
  grind

/-- The mean energy of the fully symmetric component [4] minus that of the product function equals (4y₁ + y₂)/(1 + 4s² + s⁴), where y₁ = k1 − s²k0 and y₂ = k2 − s⁴k0. -/
theorem fully_symmetric_energy_shift (s k0 k1 k2 EF : ℝ) (hs : 0 < s)
    (eEF : EF = (k0 + 4 * k1 + k2) / (1 + 4 * s ^ 2 + s ^ 4)) :
    EF - k0 = (4 * (k1 - s ^ 2 * k0) + (k2 - s ^ 4 * k0)) / (1 + 4 * s ^ 2 + s ^ 4) := by
  subst eEF
  field_simp
  ring

end PermutationSymmetriesOfTheProductFunction
